import Mathlib

/-!
# Valence band offset from three core-level measurements

Photoemission measures the valence band offset vB − vA between substrate A and overlayer B. A level of energy ε has binding energy C − ε, with C = CJ, CA, CB on the junction, thick A and thick B. The valence band maxima are vA, vB at the interface and tA, tB in the thick samples; core levels lie sA, sB below them. Unless stated otherwise, bands are flat and these separations transferable.

dC is a drift of CJ; mA, mB are shifts of the core line markers; a doublet's second component has intensity fraction wgt and lies spl higher in binding energy; 1 + ast multiplies the energy axis; etaA, etaB are increases of sA, sB in the junction. z is depth in the substrate, w the depletion width, U0 the total band bending, y overlayer thickness divided by electron escape depth. GA, GB are the band gaps.
-/

open Real

namespace ValenceBandOffsetFromThreeCore

/-- The core binding energy of A minus that of B on the junction, minus the core-to-edge difference on thick A, plus that on thick B, equals the offset vB − vA, whatever the constants CJ, CA and CB. -/
theorem valence_offset_from_three_binding_energy_differences (vA vB tA tB CJ CA CB sA sB : ℝ) (hsA : 0 < sA) (hsB : 0 < sB) :
    CJ - (vA - sA) - (CJ - (vB - sB)) - (CA - (tA - sA) - (CA - tA)) + (CB - (tB - sB) - (CB - tB)) = vB - vA := by
  ring

/-- If the junction line of B is read with CJ + dC and that of A with CJ, the apparent offset minus the true offset is −dC. -/
theorem charging_drift_error_eq_neg_drift (vA vB CJ dC sA sB : ℝ) (hsA : 0 < sA) (hsB : 0 < sB) :
    CJ - (vA - sA) - (CJ + dC - (vB - sB)) - sA + sB - (vB - vA) = -dC := by
  ring

/-- Adding mA to both core readings of A and mB to both core readings of B leaves the measured offset equal to vB − vA. -/
theorem core_line_marker_shifts_cancel (vA vB tA tB CJ CA CB mA mB sA sB : ℝ) (hsA : 0 < sA) (hsB : 0 < sB) :
    CJ - (vA - sA) + mA - (CJ - (vB - sB) + mB) - (CA - (tA - sA) + mA - (CA - tA)) + (CB - (tB - sB) + mB - (CB - tB)) = vB - vA := by
  ring

/-- For a core doublet of A with the same splitting and intensity fractions on the junction and on the thick sample, the centroid differs between the two samples by the same amount as the first component. -/
theorem doublet_centroid_shift_eq_component_shift (vA tA CJ CA sA wgt spl : ℝ) (hsA : 0 < sA) (hwgt : 0 < wgt) :
    (1 - wgt) * (CJ - (vA - sA)) + wgt * (CJ - (vA - sA) + spl) - ((1 - wgt) * (CA - (tA - sA)) + wgt * (CA - (tA - sA) + spl)) = CJ - (vA - sA) - (CA - (tA - sA)) := by
  ring

/-- If all three binding energy differences are multiplied by 1 + ast, the apparent offset minus the true offset is ast times the true offset. -/
theorem common_axis_stretch_error_proportional_to_offset (vA vB CJ sA sB ast : ℝ) (hsA : 0 < sA) (hsB : 0 < sB) (hast : 0 < ast) :
    (1 + ast) * (CJ - (vA - sA) - (CJ - (vB - sB))) - (1 + ast) * sA + (1 + ast) * sB - (vB - vA) = ast * (vB - vA) := by
  ring

/-- If the core-to-edge separations are sA + etaA and sB + etaB in the junction while the thick samples supply sA and sB, the apparent offset minus the true offset is etaA − etaB. -/
theorem separation_change_error_eq_difference_of_changes (vA vB CJ etaA etaB sA sB : ℝ) (hsA : 0 < sA) (hsB : 0 < sB) :
    CJ - (vA - sA - etaA) - (CJ - (vB - sB - etaB)) - sA + sB - (vB - vA) = etaA - etaB := by
  ring

/-- The parabolic electrostatic energy U0((1 − z/w)² − 1) of an electron in the depletion layer has the derivative −(2U0/w)(1 − z/w) with respect to the depth z. -/
theorem slope_of_parabolic_band_bending (z w U0 : ℝ) (hz : 0 < z) (hw : 0 < w) (hU0 : 0 < U0) :
    deriv (fun z ↦ U0 * ((1 - z / w) ^ 2 - 1)) z = (-(2 * U0 / w)) * (1 - z / w) := by
  have hder : HasDerivAt (fun z ↦ U0 * ((1 - z / w) ^ 2 - 1)) _ z :=
    (((((hasDerivAt_id' _).div_const w).const_sub 1).fun_pow 2).sub_const 1).const_mul U0
  rw [hder.deriv]
  ring

/-- Let q = exp(−y) and 1 − q be the intensities of the substrate and overlayer lines as fractions of their thick-sample values. Their reciprocals add up to 1/(q(1 − q)). -/
theorem sum_of_reciprocal_line_intensity_fractions (y : ℝ) (hy : 0 < y) (hne : 1 - exp (-y) ≠ 0) (hne1 : exp (-y) * (1 - exp (-y)) ≠ 0) :
    1 / exp (-y) + 1 / (1 - exp (-y)) = 1 / (exp (-y) * (1 - exp (-y))) := by
  field_simp
  ring

/-- The height of the conduction band minimum of A above that of B equals the gap difference GA − GB minus the valence band offset vB − vA. -/
theorem conduction_offset_eq_gap_difference_sub_valence_offset (vA vB GA GB : ℝ) (hGA : 0 < GA) (hGB : 0 < GB) :
    vA + GA - (vB + GB) = GA - GB - (vB - vA) := by
  ring

end ValenceBandOffsetFromThreeCore
